import Mathlib

/-!
# The Casimir factor of a p₃/₂ electron: closed form and finite-binding term

A Dirac electron moves in the Coulomb field of a point nucleus of charge Ze. The Casimir factor R is the ratio of the relativistic to the nonrelativistic quadrupole integral ⟨r⁻³⟩ at zero binding energy and equal outer amplitude. For p₃/₂ (l = 1, k = j + ½ = 2) we take as given

R = 6[3k(k+1) − ρ² + 1]/[ρ(ρ² − 1)(4ρ² − 1)],

with ρ = √(k² − (Zα)²) and α the fine-structure constant. The variable dd is δ = ρ² − 1, so that (Zα)² = 3 − dd; Rpole is R written in terms of δ.

For a bound p₃/₂ level in the unscreened field, with principal quantum number n (nn, treated as real), the ratio of the integrals is taken as 1 + (19/24 + extra)(Zα)² to order (Zα)². Here extra = 3/(4n) − 5/(2n²) is the finite-binding term.
-/

open Real

namespace TheCasimirFactorOfAP

/-- For δ = ρ² − 1 > 0 and a nonzero denominator ρ(ρ² − 1)(4ρ² − 1), the Casimir factor of a p₃/₂ electron equals 6(18 − δ)/[δ √(1 + δ) (3 + 4δ)]. -/
theorem p_three_halves_casimir_factor_in_terms_of_delta (dd Rpole : ℝ) (hdd : 0 < dd)
    (hne : √(2 ^ 2 - (3 - dd)) * ((√(2 ^ 2 - (3 - dd))) ^ 2 - 1) * (4 * (√(2 ^ 2 - (3 - dd))) ^ 2 - 1) ≠ 0)
    (eRpole : Rpole = 6 * (18 - dd) / (dd * √(1 + dd) * (3 + 4 * dd))) :
    6 * ((3 * 2 * (2 + 1) - (√(2 ^ 2 - (3 - dd))) ^ 2 + 1) / (√(2 ^ 2 - (3 - dd)) * ((√(2 ^ 2 - (3 - dd))) ^ 2 - 1) * (4 * (√(2 ^ 2 - (3 - dd))) ^ 2 - 1))) = Rpole := by
  subst eRpole
  grind

/-- For n > 0, 9/160 minus the finite-binding term 3/(4n) − 5/(2n²) equals (5/2)(1/n − 3/20)². The term therefore does not exceed 9/160. -/
theorem finite_binding_term_is_nine_over_160_minus_square (nn extra : ℝ) (hnn : 0 < nn) (eextra : extra = 3 / (4 * nn) - 5 / (2 * nn ^ 2)) :
    9 / 160 - extra = 5 / 2 * (1 / nn - 3 / 20) ^ 2 := by
  subst eextra
  ring

end TheCasimirFactorOfAP
